import Mathlib

/-!
# Energy levels and mean radius of an electron in the Hartmann ring-shaped potential

An electron obeys the nonrelativistic Schrödinger equation in the Hartmann potential V = −2ησ²Ry·a₀/r + η²σ²Ry·a₀²/(r²sin²θ), with η, σ > 0, Rydberg energy Ry and Bohr radius a₀. Its circular trough has radius R = ηa₀. Put B = Ry/η², Z = ησ² and l = ησ. The levels are taken as given: E = −Bl⁴/N² = −Z²Ry/N², with N = s+√(w+l²). Here w = m² is the squared azimuthal quantum number and s = k+1, where k counts radial and polar nodes together. For m = 0, N = n+l, where n = k+1 is the hydrogen-like principal quantum number. For states without radial nodes, the mean radius is taken as given by ⟨r⟩/R = N(2N+1)/(2l²); rg denotes this ratio in the ground state, where N = l+1.
-/

open Real

namespace EnergyLevelsAndMeanRadiusOf

/-- For m = 0, the ratio n²/(n+l)² of the energy to the hydrogen-like value −Z²Ry/n² has derivative −2/n with respect to l at l = 0. -/
theorem coulomb_energy_ratio_slope_at_zero (n : ℝ) (hn : 0 < n) (hne : (n + 0) ^ 2 ≠ 0) :
    deriv (fun l ↦ n ^ 2 / (n + l) ^ 2) 0 = (-2) / n := by
  have hder : HasDerivAt (fun l ↦ n ^ 2 / (n + l) ^ 2) _ 0 :=
    (hasDerivAt_const _ (n ^ 2)).fun_div (((hasDerivAt_id' _).const_add n).fun_pow 2) (by positivity)
  rw [hder.deriv]
  field_simp
  ring

/-- For l > 0 and the ground-state value N = l+1, the expression N(2N+1)/(2l²) for the mean radius in units of R equals rg = 1 + 5/(2l) + 3/(2l²). -/
theorem ground_state_mean_radius_expanded (l rg : ℝ) (hl : 0 < l) (erg : rg = 1 + 5 / (2 * l) + 3 / (2 * l ^ 2)) :
    (l + 1) * (2 * (l + 1) + 1) / (2 * l ^ 2) = rg := by
  subst erg
  field_simp
  ring

/-- At fixed positive l and s, with w = m² treated as a continuous positive variable, the derivative of E/B = −l⁴/N² with respect to w is (l/N)³·l/√(w+l²), where N = s+√(w+l²). -/
theorem energy_derivative_wrt_m_squared (l s w : ℝ) (hl : 0 < l) (hs : 0 < s) (hw : 0 < w) :
    deriv (fun w ↦ (-l ^ 4) / (s + √(w + l ^ 2)) ^ 2) w = (l / (s + √(w + l ^ 2))) ^ 3 * l / √(w + l ^ 2) := by
  have hder : HasDerivAt (fun w ↦ (-l ^ 4) / (s + √(w + l ^ 2)) ^ 2) _ w :=
    (hasDerivAt_const _ (-l ^ 4)).fun_div (((((hasDerivAt_id' _).add_const (l ^ 2)).sqrt (by positivity)).const_add s).fun_pow 2) (by positivity)
  rw [hder.deriv]
  field_simp
  ring

end EnergyLevelsAndMeanRadiusOf
